import Mathlib

/-!
# Steady interstitial profile between a silicon surface and a cluster plane

During an anneal of ion-implanted silicon, clusters in a plane at depth r release self-interstitials, which diffuse to the surface at depth x = 0. Diffusion is one-dimensional and steady, with constant diffusivity d and no capture or annihilation between surface and clusters. The uniform equilibrium concentration of free interstitials is cs. The clusters hold the concentration beside them at s·cs, where s is the supersaturation. The surface removes a net number k·(C(0) − cs) of interstitials per unit area and time, where k is the surface recombination rate constant; l = d/k is the recombination length, so k appears as d / l. The theorems concern the linear concentration profile C(x) = cs·(1 + (s − 1)·(x + l)/(r + l)) for 0 ≤ x ≤ r.
-/

open Real

namespace SteadyInterstitialProfileBetweenASilicon

/-- For the linear profile, the diffusive flux toward the surface at x = 0, d·dC/dx, equals the net surface removal rate per unit area, (d/l)·(C(0) − cs). -/
theorem flux_to_surface_eq_net_surface_removal (r l d cs s : ℝ) (hr : 0 < r) (hl : 0 < l) (hd : 0 < d) (hcs : 0 < cs) (hs : 0 < s) :
    d * deriv (fun x ↦ cs * (1 + (s - 1) * (x + l) / (r + l))) 0 = d / l * (cs * (1 + (s - 1) * (0 + l) / (r + l)) - cs) := by
  have hder : HasDerivAt (fun x ↦ cs * (1 + (s - 1) * (x + l) / (r + l))) _ 0 :=
    (((((hasDerivAt_id' _).add_const l).const_mul (s - 1)).div_const (r + l)).const_add 1).const_mul cs
  rw [hder.deriv]
  field_simp
  ring

/-- At the depth r of the clusters, the linear profile has the concentration s·cs. -/
theorem concentration_at_clusters_eq_supersaturated_value (r l cs s : ℝ) (hr : 0 < r) (hl : 0 < l) (hcs : 0 < cs) (hs : 0 < s) :
    cs * (1 + (s - 1) * (r + l) / (r + l)) = s * cs := by
  field_simp
  ring

end SteadyInterstitialProfileBetweenASilicon
